import Mathlib

/-!
# Overlay error of two bonded wafers under translation, rotation and scaling

Two wafers are bonded face to face. The sites (x, y) of the reference wafer fill a disc of radius Rr centred at the origin. The other pattern is a copy, scaled about the origin by the factor 1 + ss, rotated anticlockwise about it by the angle tt (in radians), and translated by a vector of length tm, with no further distortion. Both ss and tt are small. To first order, scaling and rotation together displace a site by (ss·x − tt·y, tt·x + ss·y). The length of this displacement per unit distance from the centre is km = √(ss² + tt²). A site's misalignment is the length of its total displacement, including the translation. To first order, its largest value on the disc is tm + km·Rr, while the root sum of squares of the three separate maximum errors is √(tm² + km²·Rr²).
-/

open Real

namespace OverlayErrorOfTwoBondedWafers

/-- The first-order displacement of the site (x, y) by scaling and rotation has squared length (ss² + tt²) times the squared distance of the site from the wafer centre. -/
theorem scaling_and_rotation_add_in_quadrature (x y ss tt : ℝ) :
    (ss * x - tt * y) ^ 2 + (tt * x + ss * y) ^ 2 = (ss ^ 2 + tt ^ 2) * (x ^ 2 + y ^ 2) := by
  ring

/-- For positive tm, km and Rr, the square of the largest misalignment tm + km·Rr exceeds the square of the root sum of squares, tm² + km²·Rr², by exactly 2·tm·km·Rr. -/
theorem worst_misalignment_sq_sub_root_sum_of_squares_sq (tm km Rr : ℝ) (htm : 0 < tm) (hkm : 0 < km) (hRr : 0 < Rr) :
    (tm + km * Rr) ^ 2 - (tm ^ 2 + km ^ 2 * Rr ^ 2) = 2 * tm * km * Rr := by
  ring

end OverlayErrorOfTwoBondedWafers
